import Mathlib

/-!
# Spin-flip denominators of the zero-field splitting for an electron coupled to a spectator spin

In second order, spin–orbit coupling splits an orbitally nondegenerate ground multiplet of spin S through excited multiplets of spin S, S − 1 and S + 1. Written with matrix elements between the states of highest spin projection, the zero-field splitting tensor contains the spin-flip multiplets of spin S − 1 with the prefactor 1/[S(2S − 1)] and those of spin S + 1 with the prefactor 1/[(S + 1)(2S + 1)]. These prefactors are taken as given.

In the model considered, one electron is coupled to a spectator spin without spin–orbit interaction. The symbol jc is the quantum number of this spectator spin. The ground multiplet has S = jc + 1/2 or S = jc − 1/2, and the spin-flip multiplet has the other value. The model takes jc ≥ 3/2; the theorems are algebraic identities stated for real jc > 0.
-/

open Real

namespace SpinFlipDenominatorsOfTheZero

/-- For ground spin S = jc + 1/2, the denominator S(2S − 1) belonging to the spin-flip multiplet of spin S − 1 equals jc(2jc + 1). -/
theorem spin_lowering_denominator_for_spectator_plus_half (jc : ℝ) (hjc : 0 < jc) :
    (jc + 1 / 2) * (2 * (jc + 1 / 2) - 1) = jc * (2 * jc + 1) := by
  ring

/-- For ground spin S = jc − 1/2, the denominator (S + 1)(2S + 1) belonging to the spin-flip multiplet of spin S + 1 equals jc(2jc + 1). -/
theorem spin_raising_denominator_for_spectator_minus_half (jc : ℝ) (hjc : 0 < jc) :
    (jc - 1 / 2 + 1) * (2 * (jc - 1 / 2) + 1) = jc * (2 * jc + 1) := by
  ring

end SpinFlipDenominatorsOfTheZero
